import Mathlib

/-!
# Tunnel current of an Esaki diode at small occupation difference

A degenerate p–n junction under forward bias Vs carries a band-to-band tunnel current. Both bands are parabolic, and tunnelling conserves energy with constant transmission. Ds is the sum of the two degeneracies, which are the distances of the Fermi levels from the band edges (conduction band on the n side, valence band on the p side), divided by the elementary charge q.

The Fermi–Dirac occupation of the n side minus that of the p side is sinh w/(cosh z + cosh w). Here w = q·Vs/(2kT), and z is the electron energy measured from the midpoint of the two Fermi levels, divided by kT. The number s scales w and z together.

With the occupation difference taken to first order in w and z, the current is K·Vs·(Ds − Vs)² for 0 < Vs < Ds, where K > 0 does not depend on Vs.
-/

open Real

namespace TunnelCurrentOfAnEsakiDiode

/-- When w and z are scaled together by s, the derivative of the occupation difference with respect to s at s = 0 is w/2. -/
theorem deriv_occupation_difference_at_zero (w z : ℝ) (hw : 0 < w) (hz : 0 < z) :
    deriv (fun s ↦ sinh (s * w) / (cosh (s * z) + cosh (s * w))) 0 = w / 2 := by
  have hder : HasDerivAt (fun s ↦ sinh (s * w) / (cosh (s * z) + cosh (s * w))) _ 0 :=
    ((hasDerivAt_id' _).mul_const w).sinh.fun_div (((hasDerivAt_id' _).mul_const z).cosh.fun_add ((hasDerivAt_id' _).mul_const w).cosh) (by positivity)
  rw [hder.deriv]
  simp
  ring

/-- The derivative of Vs·(Ds − Vs)² with respect to Vs is (Ds − Vs)·(Ds − 3·Vs). For Vs < Ds this is the slope of the tunnel current with bias, divided by K. -/
theorem deriv_bias_mul_sq_overlap (Vs Ds : ℝ) (hVs : 0 < Vs) (hDs : 0 < Ds) :
    deriv (fun Vs ↦ Vs * (Ds - Vs) ^ 2) Vs = (Ds - Vs) * (Ds - 3 * Vs) := by
  have hder : HasDerivAt (fun Vs ↦ Vs * (Ds - Vs) ^ 2) _ Vs :=
    (hasDerivAt_id' _).fun_mul (((hasDerivAt_id' _).const_sub Ds).fun_pow 2)
  rw [hder.deriv]
  ring

/-- At the bias Ds/3, the tunnel current divided by K is 4·Ds³/27. -/
theorem current_at_one_third_of_degeneracy_sum (Ds : ℝ) (hDs : 0 < Ds) :
    Ds / 3 * (Ds - Ds / 3) ^ 2 = 4 * Ds ^ 3 / 27 := by
  ring

/-- At the bias 2·Ds/3, the derivative of the tunnel current with respect to bias, divided by K, is −Ds²/3. -/
theorem deriv_current_at_two_thirds_of_degeneracy_sum (Ds : ℝ) (hDs : 0 < Ds) :
    deriv (fun Vs ↦ Vs * (Ds - Vs) ^ 2) (2 * Ds / 3) = (-Ds ^ 2) / 3 := by
  have hder : HasDerivAt (fun Vs ↦ Vs * (Ds - Vs) ^ 2) _ (2 * Ds / 3) :=
    (hasDerivAt_id' _).fun_mul (((hasDerivAt_id' _).const_sub Ds).fun_pow 2)
  rw [hder.deriv]
  ring

end TunnelCurrentOfAnEsakiDiode
